import Mathlib

/-!
# Early voltage of a MOSFET with velocity saturation

In an nMOSFET at fixed gate overdrive Vg, electrons have velocity μE/(1 + E/Ec) below the field Ec and μEc/2 above it. The channel, of length Lg, has a gradual section with mobile charge C(Vg − mm·V) per area (C oxide capacitance per area, mm body factor, V potential from the source), then a saturated section of length Dl. There la²·V″ = V − V_s, where V_s is the potential at its start; V and E are continuous.

vsat1 is V_s for Dl = 0. GP is Vg + mm·Ec·(Lg − Dl), and IdP is the current divided by width, C and μEc/2. Vx is the potential at a point of the gradual section, and wx its change there per relative change of current. vx is the potential at the section's end, us = Vg − mm·vx, and aa = us/2.
-/

open Real

namespace EarlyVoltageOfAMosfetWith

/-- At the drain voltage vsat1, where the gradual section fills the whole channel, the current divided by width, oxide capacitance per area and mobility is Ec·Vg²/(2(Vg + mm·Ec·Lg)). -/
theorem current_at_onset_of_saturation (Vg mm Ec Lg vsat1 : ℝ) (hVg : 0 < Vg) (hmm : 0 < mm) (hEc : 0 < Ec) (hLg : 0 < Lg)
    (evsat1 : vsat1 = Vg * Ec * Lg / (Vg + mm * Ec * Lg)) :
    Ec * (Vg - mm * vsat1) / 2 = Ec * Vg ^ 2 / (2 * (Vg + mm * Ec * Lg)) := by
  subst evsat1
  field_simp
  ring

/-- The Early voltage, formed as the current times the ratio of the derivatives of drain voltage and current with respect to Dl, equals (Lg − Dl + Vg/(mm·Ec)) times the drain field Ec·cosh(Dl/la), minus Vg²/(mm·GP). -/
theorem early_voltage_from_saturated_length (Vg mm Ec Lg Dl la GP IdP : ℝ) (hVg : 0 < Vg) (hmm : 0 < mm) (hEc : 0 < Ec)
    (hLg : 0 < Lg) (hDl : 0 < Dl) (hla : 0 < la) (hne : GP ≠ 0)
    (hne1 : deriv (fun Dl ↦ Vg ^ 2 / (Vg + mm * Ec * (Lg - Dl))) Dl ≠ 0)
    (hne2 : Vg + mm * Ec * (Lg - Dl) ≠ 0) (hne3 : mm * GP ≠ 0)
    (eGP : GP = Vg + mm * Ec * (Lg - Dl)) (eIdP : IdP = Vg ^ 2 / GP) :
    IdP * deriv (fun Dl ↦ Vg * Ec * (Lg - Dl) / (Vg + mm * Ec * (Lg - Dl)) + la * Ec * sinh (Dl / la)) Dl / deriv (fun Dl ↦ Vg ^ 2 / (Vg + mm * Ec * (Lg - Dl))) Dl = (Lg - Dl + Vg / (mm * Ec)) * Ec * cosh (Dl / la) - Vg ^ 2 / (mm * GP) := by
  subst eIdP eGP
  have hder1 : HasDerivAt (fun Dl ↦ Vg * Ec * (Lg - Dl) / (Vg + mm * Ec * (Lg - Dl)) + la * Ec * sinh (Dl / la)) _ Dl :=
    ((((hasDerivAt_id' _).const_sub Lg).const_mul (Vg * Ec)).fun_div ((((hasDerivAt_id' _).const_sub Lg).const_mul (mm * Ec)).const_add Vg) hne2).fun_add (((hasDerivAt_id' _).div_const la).sinh.const_mul (la * Ec))
  have hder2 : HasDerivAt (fun Dl ↦ Vg ^ 2 / (Vg + mm * Ec * (Lg - Dl))) _ Dl :=
    (hasDerivAt_const _ (Vg ^ 2)).fun_div ((((hasDerivAt_id' _).const_sub Lg).const_mul (mm * Ec)).const_add Vg) hne2
  rw [hder1.deriv, hder2.deriv]
  field_simp
  ring

/-- The potential response wx = (Vg·Vx − mm·Vx²/2)/(Vg − mm·Vx − aa) satisfies the linearized current equation of the gradual section, (Vg − mm·Vx − aa)·dwx/dVx − mm·wx = Vg − mm·Vx. -/
theorem gradual_section_response_solves_linearized_equation (Vg mm Vx aa wx : ℝ) (hVg : 0 < Vg) (hmm : 0 < mm) (hVx : 0 < Vx) (haa : 0 < aa)
    (hne : Vg - mm * Vx - aa ≠ 0)
    (ewx : wx = (Vg * Vx - mm * Vx ^ 2 / 2) / (Vg - mm * Vx - aa)) :
    (Vg - mm * Vx - aa) * deriv (fun Vx ↦ (Vg * Vx - mm * Vx ^ 2 / 2) / (Vg - mm * Vx - aa)) Vx - mm * wx = Vg - mm * Vx := by
  subst ewx
  have hder : HasDerivAt (fun Vx ↦ (Vg * Vx - mm * Vx ^ 2 / 2) / (Vg - mm * Vx - aa)) _ Vx :=
    (((hasDerivAt_id' _).const_mul Vg).fun_sub ((((hasDerivAt_id' _).fun_pow 2).const_mul mm).div_const 2)).fun_div ((((hasDerivAt_id' _).const_mul mm).const_sub Vg).sub_const aa) hne
  rw [hder.deriv]
  field_simp
  ring

/-- Per relative change of current, the potential response at the end of the gradual section minus the shift −us/mm of V_s equals Vg²/(mm·us). -/
theorem response_at_section_boundary_relative_to_saturation_potential (Vg mm us vx : ℝ) (hVg : 0 < Vg) (hmm : 0 < mm) (hus : 0 < us)
    (evx : vx = (Vg - us) / mm) :
    2 * (Vg * vx - mm * vx ^ 2 / 2) / us + us / mm = Vg ^ 2 / (mm * us) := by
  subst evx
  field_simp
  ring

end EarlyVoltageOfAMosfetWith
